import Mathlib

/-!
# Anisotropy of the high-field carrier distribution in the two-term approximation

Non-degenerate carriers in an isotropic parabolic band are heated by a strong uniform field E, scatter elastically off defects and emit phonons of energy ep. Fs = qE is the magnitude of the force, w the kinetic energy, lp the mean free path for phonon emission and lt that for collisions of all kinds, so lt/lp is the probability that a collision emits a phonon.

For w large compared with ep and Fs·lt, the occupation is approximated by g0 + g1·μ, with μ the cosine of the angle between momentum and force. The theorems take as given the isotropic part g0 = exp(−w/th), where th = Fs²·lt·lp/(3·ep) is the carrier temperature in energy units (kTₑ), and the two-term relation g1 = −Fs·lt·dg0/dw. The anisotropy parameter is ss = 3·ep/(Fs·lp). The quantities w, Fs, ep, lp and lt are positive.
-/

open Real

namespace AnisotropyOfTheHighFieldCarrier

/-- The exponential distribution satisfies Fs·w·g1/(3·g0) = ep·w/lp. This is the balance, divided by g0, between the upward flux in energy driven by the field and the downward flux from phonon emission, the latter in its approximate form for small ep. -/
theorem maxwellian_satisfies_approximate_energy_flux_balance (w Fs ep lp lt th g0 g1 : ℝ) (hw : 0 < w) (hFs : 0 < Fs) (hep : 0 < ep) (hlp : 0 < lp)
    (hlt : 0 < lt) (eth : th = Fs ^ 2 * lt * lp / (3 * ep)) (eg0 : g0 = exp ((-w) / th))
    (eg1 : g1 = (-Fs) * lt * deriv (fun w ↦ exp ((-w) / (Fs ^ 2 * lt * lp / (3 * ep)))) w) :
    Fs * w * g1 / (3 * g0) = ep * w / lp := by
  subst eg1 eg0 eth
  have hder : HasDerivAt (fun w ↦ exp ((-w) / (Fs ^ 2 * lt * lp / (3 * ep)))) _ w :=
    ((hasDerivAt_id' _).fun_neg.div_const (Fs ^ 2 * lt * lp / (3 * ep))).exp
  rw [hder.deriv]
  field_simp

/-- The ratio g1/g0 of the anisotropic coefficient to the isotropic part equals ss = 3·ep/(Fs·lp), which depends on neither the energy w nor the total mean free path lt. -/
theorem anisotropy_ratio_eq_anisotropy_parameter (w Fs ep lp lt th g0 g1 ss : ℝ) (hw : 0 < w) (hFs : 0 < Fs) (hep : 0 < ep) (hlp : 0 < lp)
    (hlt : 0 < lt) (eth : th = Fs ^ 2 * lt * lp / (3 * ep)) (eg0 : g0 = exp ((-w) / th))
    (eg1 : g1 = (-Fs) * lt * deriv (fun w ↦ exp ((-w) / (Fs ^ 2 * lt * lp / (3 * ep)))) w)
    (ess : ss = 3 * ep / (Fs * lp)) :
    g1 / g0 = ss := by
  subst ess eg1 eg0 eth
  have hder : HasDerivAt (fun w ↦ exp ((-w) / (Fs ^ 2 * lt * lp / (3 * ep)))) _ w :=
    ((hasDerivAt_id' _).fun_neg.div_const (Fs ^ 2 * lt * lp / (3 * ep))).exp
  rw [hder.deriv]
  field_simp

/-- The energy (4/15)·ss²·th equals four fifths of (lt/lp)·ep, the mean energy lost to phonons per collision. -/
theorem anisotropy_correction_in_terms_of_phonon_energy (Fs ep lp lt ss th : ℝ) (hFs : 0 < Fs) (hep : 0 < ep) (hlp : 0 < lp) (hlt : 0 < lt)
    (ess : ss = 3 * ep / (Fs * lp)) (eth : th = Fs ^ 2 * lt * lp / (3 * ep)) :
    4 / 15 * ss ^ 2 * th = 4 * (lt / lp) * ep / 5 := by
  subst eth ess
  field_simp
  ring

end AnisotropyOfTheHighFieldCarrier
